import Mathlib

/-!
# Twin wall in a 2-4-6 potential: strain coupling, factorised energy and interface profile

A plane wall separates two twins of an unloaded ferroic crystal at fixed temperature, with dimensionless order parameters Q0 and −Q0. The order parameter Q couples to the engineering shear strain e through the energy density lam·Q·e, and the elastic energy density is Cs·e²/2. With the strain relaxed to zero shear stress, the uniform energy density is aS·Q²/2 − bS·Q⁴/4 + c·Q⁶/6. The parameter s = 2·Q0² − 3·bS/(2·c) is positive when the twins lie below the untransformed state Q = 0, and zero at coexistence. A gradient term g·(dQ/dx)²/2 gives the wall its width. At coexistence, front is the order parameter in an interface between Q = 0 and Q0, and y is the distance from the point where Q² = Q0²/2, counted positive towards the twin and divided by the length √(3g/c)/Q0².
-/

open Real

namespace TwinWallInAPotentialStrain

/-- The coupling energy plus the elastic energy equals a square that vanishes at e = −lam·Q/Cs, minus a term proportional to Q². -/
theorem strain_energy_complete_square (lam Cs Q e : ℝ) (hlam : 0 < lam) (hCs : 0 < Cs) (hQ : 0 < Q) :
    lam * Q * e + Cs * e ^ 2 / 2 = Cs * (e + lam * Q / Cs) ^ 2 / 2 - lam ^ 2 * Q ^ 2 / (2 * Cs) := by
  field_simp
  ring

/-- With aS and bS expressed through c, Q0 and s, the uniform energy density measured from that of the twin equals c·(Q² − Q0²)²·(Q² + s)/6. -/
theorem energy_relative_to_twin_factorises (c Q0 s Q aS bS : ℝ) (hc : 0 < c) (hQ0 : 0 < Q0) (hs : 0 < s) (hQ : 0 < Q)
    (eaS : aS = c * Q0 ^ 2 * (Q0 ^ 2 - 2 * s) / 3) (ebS : bS = 2 * c * (2 * Q0 ^ 2 - s) / 3) :
    aS * (Q ^ 2 - Q0 ^ 2) / 2 - bS * (Q ^ 4 - Q0 ^ 4) / 4 + c * (Q ^ 6 - Q0 ^ 6) / 6 = c * (Q ^ 2 - Q0 ^ 2) ^ 2 * (Q ^ 2 + s) / 6 := by
  subst ebS eaS
  ring

/-- For y > 0, the profile Q0/√(1 + exp(−2y)) has the derivative front·(Q0² − front²)/Q0² with respect to y. -/
theorem coexistence_front_satisfies_first_order_equation (Q0 y front : ℝ) (hQ0 : 0 < Q0) (hy : 0 < y)
    (efront : front = Q0 / √(1 + exp ((-2) * y))) :
    deriv (fun y ↦ Q0 / √(1 + exp ((-2) * y))) y = front * (Q0 ^ 2 - front ^ 2) / Q0 ^ 2 := by
  subst efront
  have hder : HasDerivAt (fun y ↦ Q0 / √(1 + exp ((-2) * y))) _ y :=
    (hasDerivAt_const _ Q0).fun_div ((((hasDerivAt_id' _).const_mul (-2)).exp.const_add 1).sqrt (by positivity)) (by positivity)
  rw [hder.deriv]
  field_simp
  rw [Real.sq_sqrt (by positivity)]
  ring

end TwinWallInAPotentialStrain
